import Mathlib

/-!
# Circumcentres and the signed face length in the box method for Poisson's equation

In the box method for Poisson's equation on a planar triangle mesh, each node is surrounded by a box whose corners are the circumcentres of the adjacent triangles. An interior edge ij of length ell > 0 belongs to two triangles, ijk and imj. The axes are chosen so that i = (−ell/2, 0), j = (ell/2, 0), k = (p, q) and m = (r, −s), with q > 0 and s > 0. The ordinates yk and ym are given as premises by yk = (p² + q² − ell²/4)/(2q) and ym = −(r² + s² − ell²/4)/(2s). The box face belonging to edge ij runs from (0, ym) to (0, yk) and has signed length yk − ym. For a constant permittivity ε, the method couples i and j by ε(yk − ym)/ell, a capacitance per unit depth.
-/

open Real

namespace CircumcentresAndTheSignedFaceLength

/-- The point (0, yk) has the same squared distance from the apex k = (p, q) as from the edge ends i and j, so it is the circumcentre of triangle ijk. -/
theorem upper_circumcentre_equidistant_from_vertices (p q ell yk : ℝ) (hq : 0 < q) (hell : 0 < ell)
    (eyk : yk = (p ^ 2 + q ^ 2 - ell ^ 2 / 4) / (2 * q)) :
    ell ^ 2 / 4 + yk ^ 2 = p ^ 2 + (q - yk) ^ 2 := by
  subst eyk
  field_simp
  ring

/-- The point (0, ym) has the same squared distance from the apex m = (r, −s) as from the edge ends i and j, so it is the circumcentre of triangle imj. -/
theorem lower_circumcentre_equidistant_from_vertices (r s ell ym : ℝ) (hs : 0 < s) (hell : 0 < ell)
    (eym : ym = (-(r ^ 2 + s ^ 2 - ell ^ 2 / 4)) / (2 * s)) :
    ell ^ 2 / 4 + ym ^ 2 = r ^ 2 + (s + ym) ^ 2 := by
  subst eym
  field_simp
  ring

/-- The squared distance of m from the circumcentre of ijk, minus the squared circumradius of ijk, equals 2s times the signed face length yk − ym. -/
theorem power_of_opposite_apex_eq_twice_height_mul_signed_face_length (p r q s ell yk ym : ℝ) (hq : 0 < q) (hs : 0 < s) (hell : 0 < ell)
    (eyk : yk = (p ^ 2 + q ^ 2 - ell ^ 2 / 4) / (2 * q))
    (eym : ym = (-(r ^ 2 + s ^ 2 - ell ^ 2 / 4)) / (2 * s)) :
    r ^ 2 + (s + yk) ^ 2 - (ell ^ 2 / 4 + yk ^ 2) = 2 * s * (yk - ym) := by
  subst eym eyk
  field_simp
  ring

end CircumcentresAndTheSignedFaceLength
